import Mathlib

/-!
# Steady response of a Duffing resonator with nonlinear damping

A driven resonator obeys ẍ + Γẋ + ω₀²x + αx³ + ηx²ẋ = f cos ωt, with coefficients per unit mass and Γ, α, η > 0. Nonlinearity, damping, drive and detuning are weak, and the motion is described to leading order by x = Re(A exp(iωt)) with a slowly varying A.

In the theorems, n = |A|² is the squared amplitude, g = Γ/2 the linear amplitude decay rate, k = 3α/(8ω₀) the frequency shift per n, v = η/8 the nonlinear amplitude decay rate per n, and d = ω − ω₀ the detuning. In a steady state, the response function n((g + vn)² + (d − kn)²) equals the squared scaled drive (f/(2ω₀))².
-/

open Real

namespace SteadyResponseOfADuffingResonator

/-- The derivative of the response function with respect to the squared amplitude n, at fixed detuning, is the stated quadratic polynomial in n. -/
theorem deriv_response_eq_quadratic (n g k v d : ℝ) (hn : 0 < n) (hg : 0 < g) (hk : 0 < k) (hv : 0 < v) :
    deriv (fun n ↦ n * ((g + v * n) ^ 2 + (d - k * n) ^ 2)) n = 3 * (k ^ 2 + v ^ 2) * n ^ 2 - 4 * (k * d - g * v) * n + d ^ 2 + g ^ 2 := by
  have hder : HasDerivAt (fun n ↦ n * ((g + v * n) ^ 2 + (d - k * n) ^ 2)) _ n :=
    (hasDerivAt_id' _).fun_mul (((((hasDerivAt_id' _).const_mul v).const_add g).fun_pow 2).fun_add ((((hasDerivAt_id' _).const_mul k).const_sub d).fun_pow 2))
  rw [hder.deriv]
  ring

/-- The derivative of the response function with respect to the squared amplitude n is the square (d − 2kn)² plus terms that do not contain the detuning. -/
theorem deriv_response_eq_square_add_detuning_free (n g k v d : ℝ) (hn : 0 < n) (hg : 0 < g) (hk : 0 < k) (hv : 0 < v) :
    deriv (fun n ↦ n * ((g + v * n) ^ 2 + (d - k * n) ^ 2)) n = (d - 2 * k * n) ^ 2 + g ^ 2 + 4 * g * v * n + (3 * v ^ 2 - k ^ 2) * n ^ 2 := by
  have hder : HasDerivAt (fun n ↦ n * ((g + v * n) ^ 2 + (d - k * n) ^ 2)) _ n :=
    (hasDerivAt_id' _).fun_mul (((((hasDerivAt_id' _).const_mul v).const_add g).fun_pow 2).fun_add ((((hasDerivAt_id' _).const_mul k).const_sub d).fun_pow 2))
  rw [hder.deriv]
  ring

/-- One quarter of the discriminant of the quadratic in n that gives the slope of the response function factors into two terms, each linear in the detuning. -/
theorem quarter_discriminant_deriv_response_factorization (g k v d : ℝ) (hg : 0 < g) (hk : 0 < k) (hv : 0 < v) :
    4 * (k * d - g * v) ^ 2 - 3 * (k ^ 2 + v ^ 2) * (d ^ 2 + g ^ 2) = ((k - √3 * v) * d - g * (√3 * k + v)) * ((k + √3 * v) * d + g * (√3 * k - v)) := by
  grind

end SteadyResponseOfADuffingResonator
